import Mathlib

/-!
# Diffusion-limited growth of a spherical void in a crystal

A spherical void in a cooling crystal grows by capturing vacancies that diffuse to it. The vacancy concentration around the void is taken as quasi-steady: it is zero at the void surface and tends to C far away, where C is the number of free vacancies per unit volume. With a the void radius and r the distance from the void centre, the concentration is C(1 − a/r). D is the vacancy diffusivity, and W is the volume that one vacancy adds to the void. For the growth in time, C is held constant and the initial size of the void is neglected. The void then has the radius √(2DWCx) at age x, the time since it formed.
-/

open Real

namespace DiffusionLimitedGrowthOfASpherical

/-- For the concentration C(1 − a/r), the void's surface area times D times the radial concentration gradient at the surface equals 4πDaC. This is the number of vacancies the void captures per unit time. -/
theorem vacancy_capture_rate_at_void_surface (a D C : ℝ) (ha : 0 < a) (hD : 0 < D) (hC : 0 < C) :
    4 * π * a ^ 2 * D * deriv (fun r ↦ C * (1 - a / r)) a = 4 * π * D * a * C := by
  have hder : HasDerivAt (fun r ↦ C * (1 - a / r)) _ a :=
    (((hasDerivAt_const _ a).fun_div (hasDerivAt_id' _) (by positivity)).const_sub 1).const_mul C
  rw [hder.deriv]
  field_simp
  ring

/-- The void radius R(x) = √(2DWCx) satisfies the growth law R · dR/dx = DWC at every age x > 0. -/
theorem void_radius_satisfies_growth_law (x D W C : ℝ) (hx : 0 < x) (hD : 0 < D) (hW : 0 < W) (hC : 0 < C) :
    √(2 * D * W * C * x) * deriv (fun x ↦ √(2 * D * W * C * x)) x = D * W * C := by
  have hder : HasDerivAt (fun x ↦ √(2 * D * W * C * x)) _ x :=
    ((hasDerivAt_id' _).const_mul (2 * D * W * C)).sqrt (by positivity)
  rw [hder.deriv]
  field_simp

end DiffusionLimitedGrowthOfASpherical
